import Mathlib

/-!
# Critical speed for a silicon front pushing a silicon nitride sphere

A planar silicon front rises beneath a silicon nitride sphere of radius Rs, whose density exceeds the melt's by ps. The melt has viscosity ms, does not slip and has the crystal's density; gs is the gravitational acceleration. Inertia, convection and Brownian motion are omitted. The gap hh between sphere and front is much smaller than Rs; below the minimum gap ds the sphere counts as engulfed. The van der Waals force is nonretarded and repulsive, and As is the magnitude of the Hamaker constant. All these quantities are positive.

Three forces are taken as given: the repulsion As·Rs/(6·hh²), the buoyant weight (4/3)·π·Rs³·ps·gs, and the lubrication drag 6π·ms·Rs²·U/hh at rising speed U relative to the crystal. Their balance fixes U(hh). The critical front speed for engulfment is U(ds).
-/

open Real

namespace CriticalSpeedForASiliconFront

/-- At the rising speed U = As/(36π·ms·Rs·hh) − 2·Rs·ps·gs·hh/(9·ms), the lubrication drag plus the buoyant weight equals the van der Waals repulsion. -/
theorem rise_speed_satisfies_force_balance (hh Rs ms As ps gs : ℝ) (hhh : 0 < hh) (hRs : 0 < Rs) (hms : 0 < ms) (hAs : 0 < As)
    (hps : 0 < ps) (hgs : 0 < gs) :
    6 * π * ms * Rs ^ 2 / hh * (As / (36 * π * ms * Rs * hh) - 2 * Rs * ps * gs * hh / (9 * ms)) + 4 / 3 * π * Rs ^ 3 * ps * gs = As * Rs / (6 * hh ^ 2) := by
  field_simp
  ring

/-- The rising speed, written as repulsion minus buoyant weight divided by the drag per unit speed, has the derivative −(As/(36π·ms·Rs·hh²) + 2·Rs·ps·gs/(9·ms)) with respect to the gap hh. -/
theorem derivative_of_rise_speed_with_respect_to_gap (hh Rs ms As ps gs : ℝ) (hhh : 0 < hh) (hRs : 0 < Rs) (hms : 0 < ms) (hAs : 0 < As)
    (hps : 0 < ps) (hgs : 0 < gs) :
    deriv (fun hh ↦ (As * Rs / (6 * hh ^ 2) - 4 / 3 * π * Rs ^ 3 * ps * gs) * hh / (6 * π * ms * Rs ^ 2)) hh = -(As / (36 * π * ms * Rs * hh ^ 2) + 2 * Rs * ps * gs / (9 * ms)) := by
  have hder : HasDerivAt (fun hh ↦ (As * Rs / (6 * hh ^ 2) - 4 / 3 * π * Rs ^ 3 * ps * gs) * hh / (6 * π * ms * Rs ^ 2)) _ hh :=
    ((((hasDerivAt_const _ (As * Rs)).fun_div (((hasDerivAt_id' _).fun_pow 2).const_mul 6) (by positivity)).sub_const (4 / 3 * π * Rs ^ 3 * ps * gs)).fun_mul (hasDerivAt_id' _)).div_const (6 * π * ms * Rs ^ 2)
  rw [hder.deriv]
  field_simp
  ring

/-- The critical speed U(ds) equals V₀·(1 − G), where V₀ = As/(36π·ms·Rs·ds) is its value without gravity and G = 8π·ps·gs·Rs²·ds²/As is the ratio of buoyant weight to repulsion at the minimum gap. -/
theorem critical_speed_eq_gravity_free_speed_mul_weight_factor (Rs ms As ps gs ds : ℝ) (hRs : 0 < Rs) (hms : 0 < ms) (hAs : 0 < As) (hps : 0 < ps)
    (hgs : 0 < gs) (hds : 0 < ds) :
    As / (36 * π * ms * Rs * ds) - 2 * Rs * ps * gs * ds / (9 * ms) = As / (36 * π * ms * Rs * ds) * (1 - 8 * π * ps * gs * Rs ^ 2 * ds ^ 2 / As) := by
  field_simp
  ring

end CriticalSpeedForASiliconFront
